import Mathlib

/-!
# Diffusion and growth at a van Arkel–de Boer chromium filament

A chromium filament of radius r grows on the axis of a tube whose inner wall, at radius b, carries the chromium feed. The metal crosses the gas as dilute CrI₂ vapour by steady radial Fick diffusion with the constant diffusivity D; bulk flow and thermal diffusion are neglected. The distance from the axis is rho. The amount of metal per volume of gas is cw at the wall and cf at the filament surface, both held constant, and its profile in between is cf + (cw − cf)·ln(rho/r)/ln(b/r).

The deposit is compact, the steady flux is taken to hold at each current radius, and the metal in the gas swept by the growing surface is neglected. The growth rate dr/dt is then a constant divided by r·ln(b/r).
-/

open Real

namespace DiffusionAndGrowthAtAVan

/-- For the logarithmic concentration profile, the amount of metal that diffuses inwards through a coaxial cylinder of radius rho, per time and per length of filament, is 2πD(cw − cf)/ln(b/r). -/
theorem inward_metal_flow_of_logarithmic_profile (rho r b cw cf D : ℝ) (hrho : 0 < rho) (hr : 0 < r) (hb : 0 < b) (hcw : 0 < cw)
    (hcf : 0 < cf) (hD : 0 < D) (hne : log (b / r) ≠ 0) :
    2 * π * rho * D * deriv (fun rho ↦ cf + (cw - cf) * log (rho / r) / log (b / r)) rho = 2 * π * D * (cw - cf) / log (b / r) := by
  have hder : HasDerivAt (fun rho ↦ cf + (cw - cf) * log (rho / r) / log (b / r)) _ rho :=
    (((((hasDerivAt_id' _).div_const r).log (by positivity)).const_mul (cw - cf)).div_const (log (b / r))).const_add cf
  rw [hder.deriv]
  field_simp

/-- The denominator r·ln(b/r) of the growth rate has the derivative ln(b/r) − 1 with respect to the filament radius r. -/
theorem deriv_growth_rate_denominator (r b : ℝ) (hr : 0 < r) (hb : 0 < b) :
    deriv (fun r ↦ r * log (b / r)) r = log (b / r) - 1 := by
  have hder : HasDerivAt (fun r ↦ r * log (b / r)) _ r :=
    (hasDerivAt_id' _).fun_mul (((hasDerivAt_const _ b).fun_div (hasDerivAt_id' _) (by positivity)).log (by positivity))
  rw [hder.deriv]
  field_simp
  ring

end DiffusionAndGrowthAtAVan
